import Mathlib

/-!
# Thermal rise of a confined copper pad: the elastic enhancement factor

A copper pad recessed in silicon nitride is heated. The copper is isotropic, linearly elastic and initially stress-free, with a bonded base, a free top and vertical frictionless sidewalls in a rigid, thermally expanding surround. Coefficients are temperature-independent and strains small.

Bs and Gs are the copper's bulk and shear moduli, and nus is its Poisson's ratio. The mismatch strain es > 0 is the copper's expansion coefficient minus the nitride's, times the temperature rise. The copper's elastic strains are (−es, −es, w), with w vertical, so the vertical stress (tension positive) is (Bs + 4Gs/3)w − 2(Bs − 2Gs/3)es. The enhancement factor gs = 9Bs/(3Bs + 4Gs) is the ratio of the copper's rise relative to the nitride per unit pad depth, w + es, to the mismatch strain es; thus w = (gs − 1)es.
-/

open Real

namespace ThermalRiseOfAConfinedCopper

/-- For positive moduli and mismatch strain, and gs = 9Bs/(3Bs + 4Gs), the vertical elastic strain (gs − 1)es makes the two terms of the vertical stress cancel, as the free top requires. -/
theorem enhancement_factor_gives_zero_vertical_stress (Bs Gs es gs : ℝ) (hBs : 0 < Bs) (hGs : 0 < Gs) (hes : 0 < es)
    (egs : gs = 9 * Bs / (3 * Bs + 4 * Gs)) :
    (Bs + 4 * Gs / 3) * (gs - 1) * es = 2 * (Bs - 2 * Gs / 3) * es := by
  subst egs
  field_simp
  ring

/-- For positive moduli and Poisson's ratio nus = (3Bs − 2Gs)/(2(3Bs + Gs)), with nus ≠ 1, the enhancement factor gs = 9Bs/(3Bs + 4Gs) equals (1 + nus)/(1 − nus). -/
theorem enhancement_factor_in_terms_of_poisson_ratio (Bs Gs gs nus : ℝ) (hBs : 0 < Bs) (hGs : 0 < Gs) (hne : 1 - nus ≠ 0)
    (egs : gs = 9 * Bs / (3 * Bs + 4 * Gs))
    (enus : nus = (3 * Bs - 2 * Gs) / (2 * (3 * Bs + Gs))) :
    gs = (1 + nus) / (1 - nus) := by
  subst enus egs
  grind

/-- For positive moduli, the derivative of the logarithm of the enhancement factor 9Bs/(3Bs + 4Gs) with respect to the shear modulus Gs, at fixed bulk modulus Bs, is −4/(3Bs + 4Gs). -/
theorem log_enhancement_factor_deriv_wrt_shear_modulus (Bs Gs : ℝ) (hBs : 0 < Bs) (hGs : 0 < Gs) :
    deriv (fun Gs ↦ log (9 * Bs / (3 * Bs + 4 * Gs))) Gs = (-4) / (3 * Bs + 4 * Gs) := by
  have hder : HasDerivAt (fun Gs ↦ log (9 * Bs / (3 * Bs + 4 * Gs))) _ Gs :=
    ((hasDerivAt_const _ (9 * Bs)).fun_div (((hasDerivAt_id' _).const_mul 4).const_add (3 * Bs)) (by positivity)).log (by positivity)
  rw [hder.deriv]
  field_simp
  ring

end ThermalRiseOfAConfinedCopper
